import Mathlib

/-!
# Triple modular redundancy with a majority voter

Three processor modules with independent faults compute the same bit, and a voter outputs the majority. Reliability is the probability of correct operation at one clock edge. In the counting model, m is the number of equally likely states of each module, exactly one of them faulty, so a module has reliability (m − 1)/m. The voter also has equally likely states, one of them faulty, and a faulty voter counts as a system failure. For m > 2, the system is more reliable than a single module when the number of voter states exceeds 1 + m²/(m − 2). In the general model, r is the reliability of one module, and the majority of the modules is correct with probability 3r² − 2r³, the voter's own faults not included.
-/

open Real

namespace TripleModularRedundancyWithAMajority

/-- The number of joint module states with a correct majority, (m − 1)³ with no faulty module plus 3(m − 1)² with exactly one, equals (m − 1)²(m + 2). -/
theorem correct_majority_state_count_factored (m : ℝ) (hm : 0 < m) :
    (m - 1) ^ 3 + 3 * (m - 1) ^ 2 = (m - 1) ^ 2 * (m + 2) := by
  ring

/-- The reliability of the majority, without voter faults, divided by the reliability of one module is 1 + (m − 2)/m². -/
theorem majority_to_module_reliability_ratio (m : ℝ) (hm : 0 < m) (hne : (m - 1) / m ≠ 0) :
    (m - 1) ^ 2 * (m + 2) / m ^ 3 / ((m - 1) / m) = 1 + (m - 2) / m ^ 2 := by
  field_simp
  ring

/-- The bound on the number of voter states, 1 + m²/(m − 2), equals 9 + (m − 4)²/(m − 2). -/
theorem voter_state_bound_eq_nine_add (m : ℝ) (hm : 0 < m) (hne : m - 2 ≠ 0) :
    1 + m ^ 2 / (m - 2) = 9 + (m - 4) ^ 2 / (m - 2) := by
  field_simp
  ring

/-- The ratio of majority reliability to module reliability, 3r − 2r², equals 9/8 minus twice the square of r − 3/4. -/
theorem reliability_ratio_completed_square (r : ℝ) (hr : 0 < r) :
    3 * r - 2 * r ^ 2 = 9 / 8 - 2 * (r - 3 / 4) ^ 2 := by
  ring

/-- The probability that the majority of the modules is wrong, 1 − (3r² − 2r³), equals (1 − r)²(1 + 2r). -/
theorem majority_failure_probability_factored (r : ℝ) (hr : 0 < r) :
    1 - (3 * r ^ 2 - 2 * r ^ 3) = (1 - r) ^ 2 * (1 + 2 * r) := by
  ring

end TripleModularRedundancyWithAMajority
